import Mathlib

/-!
# Fixed charges in a gate dielectric bilayer from flat-band voltages

Two planar dielectric layers separate a semiconductor from a metal gate. The lower layer, on the semiconductor, has thickness t1 and absolute permittivity e1; the upper layer has t2 and e2. The fixed charges are Q1 per area at the semiconductor surface, Q2 per area between the layers, and r2 per volume, uniform in the upper layer. The work function of the gate minus that of the semiconductor, divided by the elementary charge, is phi.

The premise is the flat-band voltage of the gate relative to the semiconductor, phi − Q1·(t1/e1 + t2/e2) − Q2·t2/e2 − r2·t2²/(2·e2). Its values at t2 = d, 2d and 3d are y1, y2 and y3. Interface dipole steps, where present, add dl to each value; dl is their total rise of electrostatic potential from semiconductor to gate.
-/

open Real

namespace FixedChargesInAGateDielectric

/-- The volume charge density in the upper layer equals −e2 times the second difference of the three flat-band voltages, divided by d². -/
theorem volume_charge_from_three_flat_band_voltages (t1 e1 e2 d Q1 Q2 r2 phi y1 y2 y3 : ℝ) (ht1 : 0 < t1) (he1 : 0 < e1) (he2 : 0 < e2)
    (hd : 0 < d)
    (ey1 : y1 = phi - Q1 * (t1 / e1 + d / e2) - Q2 * d / e2 - r2 * d ^ 2 / (2 * e2))
    (ey2 : y2 = phi - Q1 * (t1 / e1 + 2 * d / e2) - Q2 * (2 * d) / e2 - r2 * (2 * d) ^ 2 / (2 * e2))
    (ey3 : y3 = phi - Q1 * (t1 / e1 + 3 * d / e2) - Q2 * (3 * d) / e2 - r2 * (3 * d) ^ 2 / (2 * e2)) :
    (-e2) * (y1 - 2 * y2 + y3) / d ^ 2 = r2 := by
  subst ey3 ey2 ey1
  field_simp
  ring

/-- The sum of the two sheet charges, Q1 + Q2, equals e2·(5·y1 − 8·y2 + 3·y3)/(2·d). -/
theorem sum_of_sheet_charges_from_three_flat_band_voltages (t1 e1 e2 d Q1 Q2 r2 phi y1 y2 y3 : ℝ) (ht1 : 0 < t1) (he1 : 0 < e1) (he2 : 0 < e2)
    (hd : 0 < d)
    (ey1 : y1 = phi - Q1 * (t1 / e1 + d / e2) - Q2 * d / e2 - r2 * d ^ 2 / (2 * e2))
    (ey2 : y2 = phi - Q1 * (t1 / e1 + 2 * d / e2) - Q2 * (2 * d) / e2 - r2 * (2 * d) ^ 2 / (2 * e2))
    (ey3 : y3 = phi - Q1 * (t1 / e1 + 3 * d / e2) - Q2 * (3 * d) / e2 - r2 * (3 * d) ^ 2 / (2 * e2)) :
    e2 * (5 * y1 - 8 * y2 + 3 * y3) / (2 * d) = Q1 + Q2 := by
  subst ey3 ey2 ey1
  field_simp
  ring

/-- The sheet charge at the semiconductor surface, Q1, equals e1·(phi − 3·y1 + 3·y2 − y3)/t1. -/
theorem semiconductor_surface_charge_from_three_flat_band_voltages (t1 e1 e2 d Q1 Q2 r2 phi y1 y2 y3 : ℝ) (ht1 : 0 < t1) (he1 : 0 < e1) (he2 : 0 < e2)
    (hd : 0 < d)
    (ey1 : y1 = phi - Q1 * (t1 / e1 + d / e2) - Q2 * d / e2 - r2 * d ^ 2 / (2 * e2))
    (ey2 : y2 = phi - Q1 * (t1 / e1 + 2 * d / e2) - Q2 * (2 * d) / e2 - r2 * (2 * d) ^ 2 / (2 * e2))
    (ey3 : y3 = phi - Q1 * (t1 / e1 + 3 * d / e2) - Q2 * (3 * d) / e2 - r2 * (3 * d) ^ 2 / (2 * e2)) :
    e1 * (phi - 3 * y1 + 3 * y2 - y3) / t1 = Q1 := by
  subst ey3 ey2 ey1
  field_simp
  ring

/-- If all three flat-band voltages are raised by dl, the formula for the sheet charge at the semiconductor surface returns Q1 − e1·dl/t1 in place of Q1. -/
theorem dipole_steps_shift_inferred_surface_charge (t1 e1 e2 d Q1 Q2 r2 phi dl y1 y2 y3 : ℝ) (ht1 : 0 < t1) (he1 : 0 < e1) (he2 : 0 < e2)
    (hd : 0 < d)
    (ey1 : y1 = phi - Q1 * (t1 / e1 + d / e2) - Q2 * d / e2 - r2 * d ^ 2 / (2 * e2))
    (ey2 : y2 = phi - Q1 * (t1 / e1 + 2 * d / e2) - Q2 * (2 * d) / e2 - r2 * (2 * d) ^ 2 / (2 * e2))
    (ey3 : y3 = phi - Q1 * (t1 / e1 + 3 * d / e2) - Q2 * (3 * d) / e2 - r2 * (3 * d) ^ 2 / (2 * e2)) :
    e1 * (phi - 3 * (y1 + dl) + 3 * (y2 + dl) - (y3 + dl)) / t1 = Q1 - e1 * dl / t1 := by
  subst ey3 ey2 ey1
  field_simp
  ring

/-- The derivative of the flat-band voltage with respect to the lower layer's thickness, at fixed upper thickness, is −Q1/e1. -/
theorem deriv_flat_band_voltage_lower_thickness (t1 t2 e1 e2 Q1 Q2 r2 phi : ℝ) (ht1 : 0 < t1) (ht2 : 0 < t2) (he1 : 0 < e1)
    (he2 : 0 < e2) :
    deriv (fun t1 ↦ phi - Q1 * (t1 / e1 + t2 / e2) - Q2 * t2 / e2 - r2 * t2 ^ 2 / (2 * e2)) t1 = (-Q1) / e1 := by
  have hder : HasDerivAt (fun t1 ↦ phi - Q1 * (t1 / e1 + t2 / e2) - Q2 * t2 / e2 - r2 * t2 ^ 2 / (2 * e2)) _ t1 :=
    ((((((hasDerivAt_id' _).div_const e1).add_const (t2 / e2)).const_mul Q1).const_sub phi).sub_const (Q2 * t2 / e2)).sub_const (r2 * t2 ^ 2 / (2 * e2))
  rw [hder.deriv]
  ring

end FixedChargesInAGateDielectric
